import Mathlib

/-!
# Logarithmic derivatives of an s-state envelope at the core–shell interface of a nanocrystal

An electron in a spherical core–shell nanocrystal has one isotropic parabolic conduction band in each material. The band edge lies at energy 0 in the core and at V₀ > 0 in the shell, and an infinitely high wall bounds the shell on the outside. The electron energy is taken equal to V₀. Up to constant factors, the s-state envelope is then sin(k·r)/r in the core and (a + b − r)/r in the shell.

Here r is the distance from the centre, a > 0 is the core radius and b > 0 is the shell thickness, so the wall is at r = a + b. The wave number in the core is k = √(2·m_core·V₀)/ħ > 0, with m_core the effective mass in the core. Derivatives are with respect to r, taken at r = a. The envelope is assumed to be nonzero there.
-/

open Real

namespace LogarithmicDerivativesOfAnSState

/-- For the core envelope f(r) = sin(k·r)/r, the dimensionless logarithmic derivative a·f′(a)/f(a) at the interface equals k·a·cot(k·a) − 1. -/
theorem core_envelope_log_deriv_at_interface (k a : ℝ) (hk : 0 < k) (ha : 0 < a) (hne : sin (k * a) / a ≠ 0) (hne1 : sin (k * a) ≠ 0) :
    a * deriv (fun r ↦ sin (k * r) / r) a / (sin (k * a) / a) = k * a * cos (k * a) / sin (k * a) - 1 := by
  have hder : HasDerivAt (fun r ↦ sin (k * r) / r) _ a :=
    ((hasDerivAt_id' _).const_mul k).sin.fun_div (hasDerivAt_id' _) (by positivity)
  rw [hder.deriv]
  grind

/-- For the shell envelope f(r) = (a + b − r)/r, the dimensionless logarithmic derivative a·f′(a)/f(a) at the interface equals −a/b − 1. -/
theorem shell_envelope_log_deriv_at_interface (a b : ℝ) (ha : 0 < a) (hb : 0 < b) (hne : (a + b - a) / a ≠ 0) :
    a * deriv (fun r ↦ (a + b - r) / r) a / ((a + b - a) / a) = (-a) / b - 1 := by
  have hder : HasDerivAt (fun r ↦ (a + b - r) / r) _ a :=
    ((hasDerivAt_id' _).const_sub (a + b)).fun_div (hasDerivAt_id' _) (by positivity)
  rw [hder.deriv]
  grind

end LogarithmicDerivativesOfAnSState
